import Mathlib

/-!
# Spin-density wave on the six-site Hubbard ring: energy derivative and threshold integrand

A half-filled six-site Hubbard ring with hopping t and on-site repulsion U is treated in unrestricted Hartree-Fock theory. Energies are in units of t, and u = U/t. The occupied Bloch orbitals k = −π/3, 0, π/3 have energies −1, −2, −1. Each is mixed with its partner at k + π, in opposite senses for the two spins, by the angles a, b, d respectively. The staggered moment is m = (sin 2a + sin 2b + sin 2d)/3, the wave's energy parameter is Δ = um/2, and the total energy is W = −2(cos 2a + 2 cos 2b + cos 2d) + (3u/2)(1 − m²).

Self-consistency of the density gives the wave's threshold U_c through 2πt/U_c = ∫₀^∞ dφ tanh(3φ)/sinh φ. With x = sinh φ, this becomes the integral of (4x² + 3)/[(x² + 1)(4x² + 1)] over x > 0.
-/

open Real

namespace SpinDensityWaveOnTheSix

/-- For positive a, b, d and u, the derivative of the six-site energy W with respect to the mixing angle b of the k = 0 orbital is 4(2 sin 2b − Δ cos 2b), where Δ = u(sin 2a + sin 2b + sin 2d)/6. -/
theorem energy_derivative_in_k_zero_mixing_angle (a b d u : ℝ) (ha : 0 < a) (hb : 0 < b) (hd : 0 < d) (hu : 0 < u) :
    deriv (fun b ↦ (-2) * (cos (2 * a) + 2 * cos (2 * b) + cos (2 * d)) + 3 * u / 2 * (1 - ((sin (2 * a) + sin (2 * b) + sin (2 * d)) / 3) ^ 2)) b = 4 * (2 * sin (2 * b) - u * (sin (2 * a) + sin (2 * b) + sin (2 * d)) / 6 * cos (2 * b)) := by
  have hder : HasDerivAt (fun b ↦ (-2) * (cos (2 * a) + 2 * cos (2 * b) + cos (2 * d)) + 3 * u / 2 * (1 - ((sin (2 * a) + sin (2 * b) + sin (2 * d)) / 3) ^ 2)) _ b :=
    ((((((hasDerivAt_id' _).const_mul 2).cos.const_mul 2).const_add (cos (2 * a))).add_const (cos (2 * d))).const_mul (-2)).fun_add ((((((((hasDerivAt_id' _).const_mul 2).sin.const_add (sin (2 * a))).add_const (sin (2 * d))).div_const 3).fun_pow 2).const_sub 1).const_mul (3 * u / 2))
  rw [hder.deriv]
  ring

/-- For x > 0, the integrand (4x² + 3)/[(x² + 1)(4x² + 1)] of the six-site threshold integral equals 1/[3(x² + 1)] + 8/[3(4x² + 1)]. -/
theorem threshold_integrand_partial_fractions (x : ℝ) (hx : 0 < x) :
    (4 * x ^ 2 + 3) / ((x ^ 2 + 1) * (4 * x ^ 2 + 1)) = 1 / (3 * (x ^ 2 + 1)) + 8 / (3 * (4 * x ^ 2 + 1)) := by
  field_simp
  ring

end SpinDensityWaveOnTheSix
